import Mathlib

/-!
# Fourth moment of a vibronic photoelectron band: excess over a two-line model

A model XH₄ molecule ionises at zero temperature (ħ = 1, harmonic modes, Condon premise) into a bright state x at energy E₁ and dark states y, z at E₁ + Δ. The cation Hamiltonian H has linear coupling V in coordinates Q = (b + b†)/√2. The breathing mode s has frequency oa and tuning constant ks. Three modes of frequency ω_c each couple two states with constant ls, and ob = ω_c + Δ. The theorems assume ks, ls, oa, ob positive.

With |0⟩ the vibrationless state x, the band's fourth central moment is the squared norm of (H − E₁)²|0⟩, which has zero-, one- and two-quantum parts; the first contributes g⁴. The two-line model spanned by |0⟩ and V|0⟩ gives g⁴ + g²d², where g² = ks²/2 + ls² and d = (ks²·oa/2 + ls²·ob)/g².
-/

open Real

namespace FourthMomentOfAVibronicPhotoelectron

/-- The one-quantum contribution to the fourth moment, ks²·oa²/2 + ls²·ob², minus the two-line term g²d² equals ks²·ls²·(ob − oa)²/(2g²). -/
theorem one_quantum_excess_over_two_line_model (ks ls oa ob : ℝ) (hks : 0 < ks) (hls : 0 < ls) (hoa : 0 < oa) (hob : 0 < ob) :
    ks ^ 2 * oa ^ 2 / 2 + ls ^ 2 * ob ^ 2 - (ks ^ 2 * oa / 2 + ls ^ 2 * ob) ^ 2 / (ks ^ 2 / 2 + ls ^ 2) = ks ^ 2 * ls ^ 2 * (ob - oa) ^ 2 / (2 * (ks ^ 2 / 2 + ls ^ 2)) := by
  field_simp
  ring

/-- The squares of the seven two-quantum amplitudes (ks²/√2 once, and ks·ls, ls²/√2 and ls²/2 twice each) add up to ks⁴/2 + 2·ks²·ls² + 3·ls⁴/2. -/
theorem sum_of_squared_two_quantum_amplitudes (ks ls : ℝ) (hks : 0 < ks) (hls : 0 < ls) :
    (ks ^ 2 / √2) ^ 2 + 2 * (ks * ls) ^ 2 + 2 * (ls ^ 2 / √2) ^ 2 + 2 * (ls ^ 2 / 2) ^ 2 = ks ^ 4 / 2 + 2 * ks ^ 2 * ls ^ 2 + 3 * ls ^ 4 / 2 := by
  field_simp
  rw [Real.sq_sqrt (by positivity)]
  ring

end FourthMomentOfAVibronicPhotoelectron
